import Mathlib

/-!
# Coupling, reflection and loss in a mirror-symmetric vertical grating coupler

A linear, reciprocal, mirror-symmetric grating couples a symmetric vertical beam to two single-mode guides. For light from one guide, η, R and T are the power fractions entering the beam, reflected and transmitted. Their formulas below are taken as given.

For a lossless coupler, etaG is η, sg = √(1 − 2·etaG), and R = (1 − etaG + sg·cos δ)/2, where δ is the phase difference between the reflection amplitudes of the even and odd guide-mode combinations.

In a model with one even resonance, the resonance amplitude decays at rates gg into both guides together, gb into the beam and g0 into loss; gt = gg + gb + g0, and dw is the angular-frequency detuning from resonance. With N = gt² + dw², the model has η = 2·gg·gb/N, R = gg²/N and T = ((gb + g0)² + dw²)/N.
-/

open Real

namespace CouplingReflectionAndLossInA

/-- For a lossless coupler with etaG = (1 − sg²)/2, the guide reflection at δ = π, (1 − etaG − sg)/2, equals (1 − sg)²/4. -/
theorem lossless_reflection_at_opposite_phase (sg etaG : ℝ) (hsg : 0 < sg) (eetaG : etaG = (1 - sg ^ 2) / 2) :
    (1 - etaG - sg) / 2 = (1 - sg) ^ 2 / 4 := by
  subst eetaG
  ring

/-- The coupling etaG = (1 − sg²)/2 equals 2x(1 − x) with x = (1 − sg)/2. For a lossless coupler at δ = π, this x is √R. -/
theorem lossless_coupling_from_reflection_amplitude_at_opposite_phase (sg etaG : ℝ) (hsg : 0 < sg) (eetaG : etaG = (1 - sg ^ 2) / 2) :
    2 * ((1 - sg) / 2) * (1 - (1 - sg) / 2) = etaG := by
  subst eetaG
  ring

/-- In the resonance model with positive decay rates, the lost fraction 1 − (η + R + T) of the light from one guide equals 2·gg·g0/(gt² + dw²). -/
theorem resonance_model_loss_fraction (dw gg gb g0 gt : ℝ) (hgg : 0 < gg) (hgb : 0 < gb) (hg0 : 0 < g0)
    (hne : gt ^ 2 + dw ^ 2 ≠ 0) (egt : gt = gg + gb + g0) :
    1 - (2 * gg * gb + gg ^ 2 + (gb + g0) ^ 2 + dw ^ 2) / (gt ^ 2 + dw ^ 2) = 2 * gg * g0 / (gt ^ 2 + dw ^ 2) := by
  subst egt
  field_simp
  ring

/-- At zero detuning and for positive decay rates, the derivative of the coupling 2·gg·gb/(gg + gb + g0)² with respect to gg, at fixed gb and g0, is 2·gb·(gb + g0 − gg)/gt³. -/
theorem resonant_coupling_derivative_in_guide_decay_rate (gg gb g0 gt : ℝ) (hgg : 0 < gg) (hgb : 0 < gb) (hg0 : 0 < g0) (egt : gt = gg + gb + g0) :
    deriv (fun gg ↦ 2 * gg * gb / (gg + gb + g0) ^ 2) gg = 2 * gb * (gb + g0 - gg) / gt ^ 3 := by
  subst egt
  have hder : HasDerivAt (fun gg ↦ 2 * gg * gb / (gg + gb + g0) ^ 2) _ gg :=
    (((hasDerivAt_id' _).const_mul 2).mul_const gb).fun_div ((((hasDerivAt_id' _).add_const gb).add_const g0).fun_pow 2) (by positivity)
  rw [hder.deriv]
  field_simp
  ring

end CouplingReflectionAndLossInA
